import Mathlib

/-!
# Dirac bound states in mixed scalar and vector Coulomb potentials

A Dirac particle (ħ=c=m=1) moves in the vector potential −av/r and scalar potential −asc/r, with bp=asc+av and bm=asc−av. For energy e and spin-orbit quantum number κ, the upper and lower radial functions obey
G′ = −κG/r + (1+e−bm/r)F,
F′ = κF/r + (1−e−bp/r)G.
The decay constant is lam=√(1−e²); also eta=(asc+e·av)/lam and xi=(av+e·asc)/lam. Bound states require eta=nu, where nu is the radial quantum number plus √(κ²+bp·bm). Squaring this condition gives upper and lower energy roots ep, em, with signed decay constants lp, lm; Nn=√(nu²+av²−asc²). The positive parameters u1, u2, u3, w only impose e>−2/3, av>−4/5, asc>−1, nu>1.

In the pseudospin case asc=−av=b>0, the level with principal quantum number n has energy En and decay constant lamn (e2, l2 for n=2). The n=2 doublet s₁/₂ (κ=−1), d₃/₂ (κ=2) has unnormalised upper radial functions Gs, Gd and the common lower function Fd.
-/

open Real

namespace DiracBoundStatesInMixedScalar

/-- The sum eta + xi equals bp(1 + e)/lam, where bp is the sum of the scalar and vector couplings. -/
theorem eta_add_xi_eq_coupling_sum_form (u1 u2 u3 asc av bp e lam eta xi : ℝ) (hu1 : 0 < u1) (hu2 : 0 < u2) (hu3 : 0 < u3)
    (hne : lam ≠ 0) (easc : asc = 2 * u3 - 1) (eav : av = (8 * u2 - 4) / 5)
    (ebp : bp = asc + av) (ee : e = (9 * u1 - 4) / 6) (elam : lam = √(1 - e ^ 2))
    (eeta : eta = (asc + e * av) / lam) (exi : xi = (av + e * asc) / lam) :
    eta + xi = bp * (1 + e) / lam := by
  subst exi eeta elam ee ebp eav easc
  ring

/-- The difference eta − xi equals bm(1 − e)/lam, where bm is the scalar coupling minus the vector coupling. -/
theorem eta_sub_xi_eq_coupling_difference_form (u1 u2 u3 asc av bm e lam eta xi : ℝ) (hu1 : 0 < u1) (hu2 : 0 < u2) (hu3 : 0 < u3)
    (hne : lam ≠ 0) (easc : asc = 2 * u3 - 1) (eav : av = (8 * u2 - 4) / 5)
    (ebm : bm = asc - av) (ee : e = (9 * u1 - 4) / 6) (elam : lam = √(1 - e ^ 2))
    (eeta : eta = (asc + e * av) / lam) (exi : xi = (av + e * asc) / lam) :
    eta - xi = bm * (1 - e) / lam := by
  subst exi eeta elam ee ebm eav easc
  ring

/-- At the upper energy root ep, the signed decay constant (asc + av·ep)/nu equals (asc·nu + av·Nn)/(nu² + av²). -/
theorem upper_branch_signed_decay_constant (w u2 u3 asc av nu Nn ep lp : ℝ) (hw : 0 < w) (hu2 : 0 < u2) (hu3 : 0 < u3)
    (hne : nu ^ 2 + av ^ 2 ≠ 0) (easc : asc = 2 * u3 - 1) (eav : av = (8 * u2 - 4) / 5)
    (enu : nu = 1 + w) (eNn : Nn = √(nu ^ 2 + av ^ 2 - asc ^ 2))
    (eep : ep = ((-av) * asc + nu * Nn) / (nu ^ 2 + av ^ 2))
    (elp : lp = (asc * nu + av * Nn) / (nu ^ 2 + av ^ 2)) :
    (asc + av * ep) / nu = lp := by
  subst elp eep eNn enu eav easc
  field_simp
  ring

/-- At the lower energy root em, the signed decay constant (asc + av·em)/nu equals (asc·nu − av·Nn)/(nu² + av²). -/
theorem lower_branch_signed_decay_constant (w u2 u3 asc av nu Nn em lm : ℝ) (hw : 0 < w) (hu2 : 0 < u2) (hu3 : 0 < u3)
    (hne : nu ^ 2 + av ^ 2 ≠ 0) (easc : asc = 2 * u3 - 1) (eav : av = (8 * u2 - 4) / 5)
    (enu : nu = 1 + w) (eNn : Nn = √(nu ^ 2 + av ^ 2 - asc ^ 2))
    (eem : em = ((-av) * asc - nu * Nn) / (nu ^ 2 + av ^ 2))
    (elm : lm = (asc * nu - av * Nn) / (nu ^ 2 + av ^ 2)) :
    (asc + av * em) / nu = lm := by
  subst elm eem eNn enu eav easc
  field_simp
  ring

/-- The pseudospin energy En = −(n² − b²)/(n² + b²) and decay constant lamn = 2bn/(n² + b²) satisfy 1 − En² = lamn². -/
theorem pseudospin_decay_constant_sq_eq_one_sub_energy_sq (b n En lamn : ℝ) (hb : 0 < b) (hn : 0 < n)
    (eEn : En = (-(n ^ 2 - b ^ 2)) / (n ^ 2 + b ^ 2))
    (elamn : lamn = 2 * b * n / (n ^ 2 + b ^ 2)) :
    1 - En ^ 2 = lamn ^ 2 := by
  subst elamn eEn
  field_simp
  ring

/-- The decay constant lamn of a pseudospin level equals b(1 − En)/n, the hydrogen-like value for the charge b(1 − En). -/
theorem pseudospin_decay_constant_is_hydrogen_like (b n En lamn : ℝ) (hb : 0 < b) (hn : 0 < n)
    (eEn : En = (-(n ^ 2 - b ^ 2)) / (n ^ 2 + b ^ 2))
    (elamn : lamn = 2 * b * n / (n ^ 2 + b ^ 2)) :
    b * (1 - En) / n = lamn := by
  subst elamn eEn
  field_simp
  ring

/-- For r > 0, the functions Gs and Fd of the n = 2 state s₁/₂ satisfy the radial equation for F′ with κ = −1, bp = 0 and energy e2. -/
theorem s_half_satisfies_lower_radial_equation (r b l2 Fd Gs e2 : ℝ) (hr : 0 < r) (hb : 0 < b) (el2 : l2 = 4 * b / (4 + b ^ 2))
    (eFd : Fd = r ^ 2 * exp ((-l2) * r))
    (eGs : Gs = b / 2 * (3 / l2 - r) * r * exp ((-l2) * r))
    (ee2 : e2 = (b ^ 2 - 4) / (b ^ 2 + 4)) :
    deriv (fun r ↦ r ^ 2 * exp ((-(4 * b / (4 + b ^ 2))) * r)) r = (-Fd) / r + (1 - e2) * Gs := by
  subst ee2 eGs eFd el2
  have hder : HasDerivAt (fun r ↦ r ^ 2 * exp ((-(4 * b / (4 + b ^ 2))) * r)) _ r :=
    ((hasDerivAt_id' _).fun_pow 2).fun_mul ((hasDerivAt_id' _).const_mul (-(4 * b / (4 + b ^ 2)))).exp
  rw [hder.deriv]
  field_simp
  ring

/-- For r > 0, the functions Gd and Fd of the n = 2 state d₃/₂ satisfy the radial equation for F′ with κ = 2, bp = 0 and energy e2. -/
theorem d_three_halves_satisfies_lower_radial_equation (r b l2 Fd Gd e2 : ℝ) (hr : 0 < r) (hb : 0 < b) (el2 : l2 = 4 * b / (4 + b ^ 2))
    (eFd : Fd = r ^ 2 * exp ((-l2) * r)) (eGd : Gd = (-(b / 2)) * r ^ 2 * exp ((-l2) * r))
    (ee2 : e2 = (b ^ 2 - 4) / (b ^ 2 + 4)) :
    deriv (fun r ↦ r ^ 2 * exp ((-(4 * b / (4 + b ^ 2))) * r)) r = 2 * Fd / r + (1 - e2) * Gd := by
  subst ee2 eGd eFd el2
  have hder : HasDerivAt (fun r ↦ r ^ 2 * exp ((-(4 * b / (4 + b ^ 2))) * r)) _ r :=
    ((hasDerivAt_id' _).fun_pow 2).fun_mul ((hasDerivAt_id' _).const_mul (-(4 * b / (4 + b ^ 2)))).exp
  rw [hder.deriv]
  field_simp
  ring

/-- For r > 0, the functions Gs and Fd of the n = 2 state s₁/₂ satisfy the radial equation for G′ with κ = −1, bm = 2b and energy e2. -/
theorem s_half_satisfies_upper_radial_equation (r b l2 Fd Gs e2 : ℝ) (hr : 0 < r) (hb : 0 < b) (el2 : l2 = 4 * b / (4 + b ^ 2))
    (eFd : Fd = r ^ 2 * exp ((-l2) * r))
    (eGs : Gs = b / 2 * (3 / l2 - r) * r * exp ((-l2) * r))
    (ee2 : e2 = (b ^ 2 - 4) / (b ^ 2 + 4)) :
    deriv (fun r ↦ b / 2 * (3 / (4 * b / (4 + b ^ 2)) - r) * r * exp ((-(4 * b / (4 + b ^ 2))) * r)) r = Gs / r + (1 + e2 - 2 * b / r) * Fd := by
  subst ee2 eGs eFd el2
  have hder : HasDerivAt (fun r ↦ b / 2 * (3 / (4 * b / (4 + b ^ 2)) - r) * r * exp ((-(4 * b / (4 + b ^ 2))) * r)) _ r :=
    ((((hasDerivAt_id' _).const_sub (3 / (4 * b / (4 + b ^ 2)))).const_mul (b / 2)).fun_mul (hasDerivAt_id' _)).fun_mul ((hasDerivAt_id' _).const_mul (-(4 * b / (4 + b ^ 2)))).exp
  rw [hder.deriv]
  field_simp
  ring

/-- For r > 0, the functions Gd and Fd of the n = 2 state d₃/₂ satisfy the radial equation for G′ with κ = 2, bm = 2b and energy e2. -/
theorem d_three_halves_satisfies_upper_radial_equation (r b l2 Fd Gd e2 : ℝ) (hr : 0 < r) (hb : 0 < b) (el2 : l2 = 4 * b / (4 + b ^ 2))
    (eFd : Fd = r ^ 2 * exp ((-l2) * r)) (eGd : Gd = (-(b / 2)) * r ^ 2 * exp ((-l2) * r))
    (ee2 : e2 = (b ^ 2 - 4) / (b ^ 2 + 4)) :
    deriv (fun r ↦ (-(b / 2)) * r ^ 2 * exp ((-(4 * b / (4 + b ^ 2))) * r)) r = (-2) * Gd / r + (1 + e2 - 2 * b / r) * Fd := by
  subst ee2 eGd eFd el2
  have hder : HasDerivAt (fun r ↦ (-(b / 2)) * r ^ 2 * exp ((-(4 * b / (4 + b ^ 2))) * r)) _ r :=
    (((hasDerivAt_id' _).fun_pow 2).const_mul (-(b / 2))).fun_mul ((hasDerivAt_id' _).const_mul (-(4 * b / (4 + b ^ 2)))).exp
  rw [hder.deriv]
  field_simp
  ring

/-- The factor b − n·En/lamn equals (n² + b²)/(2b). It is the factor multiplying de/d(bp) when the quantisation condition is differentiated at bp = 0 with bm = 2b fixed. -/
theorem energy_slope_prefactor_at_pseudospin_level (b n En lamn : ℝ) (hb : 0 < b) (hn : 0 < n)
    (eEn : En = (-(n ^ 2 - b ^ 2)) / (n ^ 2 + b ^ 2))
    (elamn : lamn = 2 * b * n / (n ^ 2 + b ^ 2)) :
    b - n * En / lamn = (n ^ 2 + b ^ 2) / (2 * b) := by
  subst elamn eEn
  field_simp
  ring

/-- Take the energy slopes de/d(bp) at bp = 0 and fixed bm = 2b to be −2b³(2n/|κ| − 1)/(n² + b²)². For the doublet with pseudo-orbital quantum number k, the slope at |κ| = k + 1 minus the slope at |κ| = k equals 4nb³/((n² + b²)² k(k + 1)). -/
theorem doublet_splitting_coefficient_from_energy_slopes (k b n : ℝ) (hk : 0 < k) (hb : 0 < b) (hn : 0 < n) :
    (-2) * b ^ 3 * (2 * n / (k + 1) - 1) / (n ^ 2 + b ^ 2) ^ 2 - (-2) * b ^ 3 * (2 * n / k - 1) / (n ^ 2 + b ^ 2) ^ 2 = 4 * n * b ^ 3 / ((n ^ 2 + b ^ 2) ^ 2 * k * (k + 1)) := by
  field_simp
  ring

end DiracBoundStatesInMixedScalar
